import Mathlib

/-!
# Free path, impact parameter and energy transfer of an ion in a random target

An ion flies straight between classical elastic two-body collisions with atoms at rest, placed at random (Poisson statistics) with number density Ns. An atom is a collision partner if its impact parameter p is at most the cut-off pm. With x the flight length and φ the azimuth, the first collision has probability density exp(−Ns·π·pm²·x)·Ns·p in x, p and φ.

The ion has mass m1 and speed v; the atom has mass m2 and recoils with speed 2·m1·v/(m1 + m2) in a head-on collision. For the potential U(r) = C/r², the length bs is defined by bs² = C/Eᵣ, where Eᵣ is the energy of relative motion. The centre-of-mass deflection is then π(1 − u), with u = p/√(p² + bs²). These expressions are taken as given; the theorems are algebraic identities between them.
-/

open Real

namespace FreePathImpactParameterAndEnergy

/-- The density of the first collision is the product of an exponential density in the flight length x with rate Ns·π·pm², the density 2p/pm² of the impact parameter, and the uniform density 1/(2π) of the azimuth. -/
theorem first_collision_density_factorizes (x p pm Ns : ℝ) (hx : 0 < x) (hp : 0 < p) (hpm : 0 < pm) (hNs : 0 < Ns) :
    exp ((-Ns) * π * pm ^ 2 * x) * Ns * p = Ns * π * pm ^ 2 * exp ((-Ns) * π * pm ^ 2 * x) * (2 * p / pm ^ 2) / (2 * π) := by
  field_simp

/-- The kinetic energy of an atom recoiling with speed 2·m1·v/(m1 + m2) equals 4·m1·m2/(m1 + m2)² times the ion's kinetic energy m1·v²/2. -/
theorem head_on_recoil_energy_eq_mass_factor_mul_ion_energy (m1 m2 v : ℝ) (hm1 : 0 < m1) (hm2 : 0 < m2) (hv : 0 < v) :
    m2 * (2 * m1 * v / (m1 + m2)) ^ 2 / 2 = 4 * m1 * m2 / (m1 + m2) ^ 2 * (m1 * v ^ 2 / 2) := by
  field_simp
  ring

/-- With u² = p²/(p² + bs²), the squared impact parameter is p² = bs²·(1/(1 − u²) − 1). -/
theorem impact_parameter_sq_in_terms_of_deflection_variable (p bs : ℝ) (hp : 0 < p) (hbs : 0 < bs) (hne : 1 - p ^ 2 / (p ^ 2 + bs ^ 2) ≠ 0) :
    bs ^ 2 * (1 / (1 - p ^ 2 / (p ^ 2 + bs ^ 2)) - 1) = p ^ 2 := by
  field_simp
  ring

end FreePathImpactParameterAndEnergy
